import Mathlib

/-!
# Transfer length of a metal contact that changes the sheet resistance beneath it

Two identical equipotential metal contacts of length d lie on a two-dimensional sheet, separated by a channel of length L. The sheet resistance is Rs in the channel and Rk under the contacts. Flow is steady, ohmic and uniform across the width; no current leaks to the substrate or through a contact's far end. The transfer length is LT = √(ρc/Rk), with ρc the specific contact resistivity.

Under the collecting contact, x is the distance from the channel edge, jA the sheet current per width at x, j0 its edge value, and VA the sheet's potential relative to the metal.

For long contacts, total resistance times width is Rs·L + 2·Rk·LT. The apparent transfer length Lx is half the magnitude of the spacing where this line extrapolates to zero. The boundary between channel and covered sheet adds a resistance times width rb per contact, neglected unless it appears.
-/

open Real

namespace TransferLengthOfAMetalContact

/-- The potential V(x) = j0·Rk·LT·cosh((d − x)/LT)/sinh(d/LT) and the current jA = j0·sinh((d − x)/LT)/sinh(d/LT) satisfy Ohm's law along the sheet, dV/dx = −Rk·jA. -/
theorem potential_profile_obeys_sheet_ohms_law (x Rk LT d j0 jA : ℝ) (hx : 0 < x) (hRk : 0 < Rk) (hLT : 0 < LT) (hd : 0 < d)
    (hj0 : 0 < j0) (ejA : jA = j0 * sinh ((d - x) / LT) / sinh (d / LT)) :
    deriv (fun x ↦ j0 * Rk * LT * cosh ((d - x) / LT) / sinh (d / LT)) x = (-Rk) * jA := by
  subst ejA
  have hder : HasDerivAt (fun x ↦ j0 * Rk * LT * cosh ((d - x) / LT) / sinh (d / LT)) _ x :=
    ((((hasDerivAt_id' _).const_sub d).div_const LT).cosh.const_mul (j0 * Rk * LT)).div_const (sinh (d / LT))
  rw [hder.deriv]
  field_simp

/-- The current j(x) = j0·sinh((d − x)/LT)/sinh(d/LT) and the potential VA = j0·Rk·LT·cosh((d − x)/LT)/sinh(d/LT) satisfy the current balance dj/dx = −VA/ρc, with ρc written as Rk·LT². -/
theorem current_profile_obeys_current_balance (x Rk LT d j0 VA : ℝ) (hx : 0 < x) (hRk : 0 < Rk) (hLT : 0 < LT) (hd : 0 < d)
    (hj0 : 0 < j0) (eVA : VA = j0 * Rk * LT * cosh ((d - x) / LT) / sinh (d / LT)) :
    deriv (fun x ↦ j0 * sinh ((d - x) / LT) / sinh (d / LT)) x = (-VA) / (Rk * LT ^ 2) := by
  subst eVA
  have hder : HasDerivAt (fun x ↦ j0 * sinh ((d - x) / LT) / sinh (d / LT)) _ x :=
    ((((hasDerivAt_id' _).const_sub d).div_const LT).sinh.const_mul j0).div_const (sinh (d / LT))
  rw [hder.deriv]
  field_simp

/-- The current profile j0·sinh((d − x)/LT)/sinh(d/LT) equals j0 at the channel edge x = 0. -/
theorem current_at_channel_edge_eq_j0 (LT d j0 : ℝ) (hLT : 0 < LT) (hd : 0 < d) (hj0 : 0 < j0) :
    j0 * sinh ((d - 0) / LT) / sinh (d / LT) = j0 := by
  field_simp
  ring

/-- At the far end of the contact, x = d, the current profile plus j0 equals j0, so the sheet current there is zero. -/
theorem current_vanishes_at_far_end (LT d j0 : ℝ) (hLT : 0 < LT) (hd : 0 < d) (hj0 : 0 < j0) :
    j0 * sinh ((d - d) / LT) / sinh (d / LT) + j0 = j0 := by
  norm_num

/-- The potential profile at x = 0 divided by j0, which is the resistance of one contact times its width, equals Rk·LT/tanh(d/LT). -/
theorem contact_resistance_times_width_eq_coth (Rk LT d j0 : ℝ) (hRk : 0 < Rk) (hLT : 0 < LT) (hd : 0 < d) (hj0 : 0 < j0) :
    j0 * Rk * LT * cosh ((d - 0) / LT) / sinh (d / LT) / j0 = Rk * LT / tanh (d / LT) := by
  simp only [Real.sinh_eq, Real.cosh_eq, Real.tanh_eq_sinh_div_cosh]
  field_simp
  ring

/-- At the spacing L = −2·LT·Rk/Rs, the channel term Rs·L equals −2·Rk·LT, the negative of the resistance times width of two long contacts. -/
theorem channel_term_cancels_contacts_at_extrapolated_spacing (Rk Rs LT : ℝ) (hRk : 0 < Rk) (hRs : 0 < Rs) (hLT : 0 < LT) :
    Rs * ((-2) * LT * Rk / Rs) = (-2) * Rk * LT := by
  field_simp

/-- With the apparent transfer length Lx = (Rk·LT + rb)/Rs of long contacts with a boundary resistance, the naive contact resistivity Rs·Lx² equals the true value ρc = Rk·LT² multiplied by (Rk/Rs)·(1 + rb/(Rk·LT))². -/
theorem naive_resistivity_with_boundary_resistance (Rk Rs LT rb : ℝ) (hRk : 0 < Rk) (hRs : 0 < Rs) (hLT : 0 < LT) (hrb : 0 < rb) :
    Rs * ((Rk * LT + rb) / Rs) ^ 2 = Rk * LT ^ 2 * (Rk / Rs) * (1 + rb / (Rk * LT)) ^ 2 := by
  field_simp

end TransferLengthOfAMetalContact
